import Mathlib

/-!
# Buckling and delamination of a compressed film along a straight strip

An isotropic, linearly elastic film under compression is debonded from a rigid substrate along a long straight strip. It is clamped at the strip's edges and buckles with small slopes.

ex and ey are the axial and transverse in-plane strains, positive in extension. Wm is the membrane energy per area, Am the membrane stiffness and nus Poisson's ratio. In equibiaxial_compressive_line_load, h is the equal compressive strain in both directions; in critical_stress_from_line_load, h is the film thickness.

b is half the strip width, Es = E/(1 − ν²) with Young's modulus E, and sc the critical buckling stress. x is kb, where k² is the compressive line load divided by the bending stiffness. r is sc divided by the compressive stress before buckling. Energy release rates are in units of G₀, the energy per area h·(stress before buckling)²/(2·Es), with h the thickness.
-/

open Real

namespace BucklingAndDelaminationOfACompressed

/-- The membrane energy per area is the sum of a term in the square of ey + nus·ex and a term that depends on the axial strain alone. -/
theorem membrane_energy_split (ex ey Am nus Wm : ℝ) (hAm : 0 < Am) (hnus : 0 < nus)
    (eWm : Wm = Am / 2 * (ex ^ 2 + ey ^ 2 + 2 * nus * ex * ey)) :
    Wm = Am / 2 * (ey + nus * ex) ^ 2 + Am / 2 * (1 - nus ^ 2) * ex ^ 2 := by
  subst eWm
  ring

/-- The derivative of the membrane energy per area with respect to the transverse strain, which is the transverse tension, equals Am·(ey + nus·ex). -/
theorem transverse_tension_from_membrane_energy (ex ey Am nus : ℝ) (hAm : 0 < Am) (hnus : 0 < nus) :
    deriv (fun ey ↦ Am / 2 * (ex ^ 2 + ey ^ 2 + 2 * nus * ex * ey)) ey = Am * (ey + nus * ex) := by
  have hder : HasDerivAt (fun ey ↦ Am / 2 * (ex ^ 2 + ey ^ 2 + 2 * nus * ex * ey)) _ ey :=
    ((((hasDerivAt_id' _).fun_pow 2).const_add (ex ^ 2)).fun_add ((hasDerivAt_id' _).const_mul (2 * nus * ex))).const_mul (Am / 2)
  rw [hder.deriv]
  ring

/-- Under an equal compressive strain h in both directions, the compressive line load across the strip, taken as minus the derivative of the membrane energy with respect to the transverse strain, is Am·(1 + nus)·h. -/
theorem equibiaxial_compressive_line_load (Am h nus : ℝ) (hAm : 0 < Am) (hh : 0 < h) (hnus : 0 < nus) :
    -deriv (fun ey ↦ Am / 2 * ((-h) ^ 2 + ey ^ 2 + 2 * nus * (-h) * ey)) (-h) = Am * (1 + nus) * h := by
  have hder : HasDerivAt (fun ey ↦ Am / 2 * ((-h) ^ 2 + ey ^ 2 + 2 * nus * (-h) * ey)) _ (-h) :=
    ((((hasDerivAt_id' _).fun_pow 2).const_add ((-h) ^ 2)).fun_add ((hasDerivAt_id' _).const_mul (2 * nus * (-h)))).const_mul (Am / 2)
  rw [hder.deriv]
  ring

/-- The function sin x − x cos x, whose positive zeros give the odd buckling modes, has the derivative x sin x with respect to x. -/
theorem deriv_odd_buckling_function (x : ℝ) (hx : 0 < x) :
    deriv (fun x ↦ sin x - x * cos x) x = x * sin x := by
  have hder : HasDerivAt (fun x ↦ sin x - x * cos x) _ x :=
    (hasDerivAt_id' _).sin.fun_sub ((hasDerivAt_id' _).fun_mul (hasDerivAt_id' _).cos)
  rw [hder.deriv]
  ring

/-- The line load π²D/b², with the bending stiffness D = Es·h³/12, divided by the film thickness h equals the critical stress sc = (π²/12)·Es·(h/b)². -/
theorem critical_stress_from_line_load (b h Es sc : ℝ) (hb : 0 < b) (hh : 0 < h) (hEs : 0 < Es)
    (esc : sc = π ^ 2 / 12 * Es * (h / b) ^ 2) :
    π ^ 2 * (Es * h ^ 3 / 12) / b ^ 2 / h = sc := by
  subst esc
  field_simp

/-- The energy release rate at the side fronts, (1 − r)(1 + 3r), minus that at a steadily tunnelling end, (1 − r)², equals 4r(1 − r), all in units of G₀. -/
theorem side_minus_end_release_rate (r : ℝ) (hr : 0 < r) :
    (1 - r) * (1 + 3 * r) - (1 - r) ^ 2 = 4 * r * (1 - r) := by
  ring

end BucklingAndDelaminationOfACompressed
